import Mathlib

/-!
# Conductivity of a metal film with rough (Soffer) surfaces

A free-electron film of thickness d and bulk mean free path λ carries an in-plane current, described by the linearised Boltzmann equation with one relaxation time. Both surfaces have Gaussian heights (root-mean-square h) and reflect specularly with probability p = exp(−a·u²). Here u = |cos θ|, θ is the angle to the normal, a = (4πh/λ_F)², and λ_F is the Fermi wavelength.

z is the distance from the lower surface in units of λ, and k = d/λ. The occupation's deviation from equilibrium, divided by its bulk value, is ψ; it obeys ±u·dψ/dz + ψ = 1 for electrons moving up (+) or down (−). B is 1−ψ at the surface they leave. eta = exp(−k/u) is the probability of crossing the film unscattered.

The relative conductivity loss is (3/(2k))∫₀¹u(1−u²)(1−p)(1−eta)/(1−p·eta) du. With t = u², the effective specularity is 2∫₀¹(1−t)·exp(−a·t) dt.
-/

open Real

namespace ConductivityOfAMetalFilmWith

/-- For positive u, z and B, the profile ψ = 1 − B·exp(−z/u) of electrons moving away from the lower surface satisfies u·dψ/dz + ψ = 1. -/
theorem upward_profile_solves_transport_equation (u z B : ℝ) (hu : 0 < u) (hz : 0 < z) (hB : 0 < B) :
    u * deriv (fun z ↦ 1 - B * exp ((-z) / u)) z + 1 - B * exp ((-z) / u) = 1 := by
  have hder : HasDerivAt (fun z ↦ 1 - B * exp ((-z) / u)) _ z :=
    (((hasDerivAt_id' _).fun_neg.div_const u).exp.const_mul B).const_sub 1
  rw [hder.deriv]
  field_simp
  ring

/-- For positive k, u, z and B, the profile ψ = 1 − B·exp(−(k − z)/u) of electrons moving away from the upper surface satisfies −u·dψ/dz + ψ = 1. -/
theorem downward_profile_solves_transport_equation (k u z B : ℝ) (hk : 0 < k) (hu : 0 < u) (hz : 0 < z) (hB : 0 < B) :
    (-u) * deriv (fun z ↦ 1 - B * exp ((-(k - z)) / u)) z + 1 - B * exp ((-(k - z)) / u) = 1 := by
  have hder : HasDerivAt (fun z ↦ 1 - B * exp ((-(k - z)) / u)) _ z :=
    ((((hasDerivAt_id' _).const_sub k).fun_neg.div_const u).exp.const_mul B).const_sub 1
  rw [hder.deriv]
  field_simp
  ring

/-- For positive p and eta with p·eta ≠ 1, the factor (1 − p)(1 − eta)/(1 − p·eta) in the conductivity loss equals the thickness-independent part 1 − p minus the term (1 − p)²·eta/(1 − p·eta). -/
theorem conductivity_loss_factor_splits (p eta : ℝ) (hp : 0 < p) (heta : 0 < eta) (hne : 1 - p * eta ≠ 0) :
    (1 - p) * (1 - eta) / (1 - p * eta) = 1 - p - (1 - p) ^ 2 * eta / (1 - p * eta) := by
  field_simp
  ring

/-- For positive a and t, the derivative of −(1 − t)·exp(−a·t)/a + exp(−a·t)/a² with respect to t is (1 − t)·exp(−a·t), the integrand of the effective specularity. -/
theorem effective_specularity_integrand_antiderivative (a t : ℝ) (ha : 0 < a) (ht : 0 < t) :
    deriv (fun t ↦ (-(1 - t)) * exp ((-a) * t) / a + exp ((-a) * t) / a ^ 2) t = (1 - t) * exp ((-a) * t) := by
  have hder : HasDerivAt (fun t ↦ (-(1 - t)) * exp ((-a) * t) / a + exp ((-a) * t) / a ^ 2) _ t :=
    ((((hasDerivAt_id' _).const_sub 1).fun_neg.fun_mul ((hasDerivAt_id' _).const_mul (-a)).exp).div_const a).fun_add (((hasDerivAt_id' _).const_mul (-a)).exp.div_const (a ^ 2))
  rw [hder.deriv]
  field_simp
  ring

end ConductivityOfAMetalFilmWith
